import Mathlib

/-!
# Charge-sharing signal and capacitance of a segmented DRAM bitline

A DRAM cell is read by sharing charge with its bitline. Capacitances are independent of voltage and nothing leaks. The storage node has capacitance S and initial voltage v; the bitline has capacitance K and precharge voltage p, both voltages measured from ground. By charge conservation they settle at the common voltage (S·v + K·p)/(S + K).

The bitline consists of s equal local segments, each with its own switch to a global line; only the addressed segment is connected. L is the total capacitance of all segments together, J the capacitance each switch, on or off, adds to the global line, and G the part independent of s. The cell thus sees the bitline capacitance C(s) = G + L/s + s·J. The symbols a and b are two segment counts, treated as real numbers. All variables are taken positive.
-/

open Real

namespace ChargeSharingSignalAndCapacitanceOf

/-- The read signal, the settled voltage (S·v + K·p)/(S + K) minus the precharge voltage p, equals the initial voltage difference v − p times the capacitance ratio S/(S + K). -/
theorem charge_sharing_signal (S K v p : ℝ) (hS : 0 < S) (hK : 0 < K) (hv : 0 < v) (hp : 0 < p) :
    (S * v + K * p) / (S + K) - p = (v - p) * S / (S + K) := by
  field_simp
  ring

/-- The bitline capacitance with b segments minus that with a segments factors as C(b) − C(a) = (b − a)·(J − L/(a·b)). -/
theorem capacitance_difference_between_segment_counts (L J G a b : ℝ) (hL : 0 < L) (hJ : 0 < J) (hG : 0 < G) (ha : 0 < a) (hb : 0 < b) :
    G + L / b + b * J - (G + L / a + a * J) = (b - a) * (J - L / (a * b)) := by
  field_simp
  ring

end ChargeSharingSignalAndCapacitanceOf
